import Mathlib

/-!
# Apparent and true ion thresholds in light-assisted etching

Ions and light remove material from a surface independently, so their rates add. With E the numerical value of the ion energy in electronvolts, the yield per ion is a(√E − xt) above the true threshold and zero below it. Here xt is the square root of the threshold energy, g the ion flux, and rp the light-driven rate while the lamp is on; a, xt and rp do not depend on E. The straight line of rate against √E above threshold is extended to zero rate, and sh = rp/(a·g) is its shift below xt under constant bias and constant light. With a tailored bias, ions have energy E during a fraction p (or q, in a second plot) of each period and a fixed energy below threshold otherwise, at unchanged flux. The lamp is on during a fraction l of the period, and the light-driven rate follows it without delay.
-/

open Real

namespace ApparentAndTrueIonThresholdsIn

/-- Under constant bias and constant light, the extended straight line of the etch rate against √E is zero at √E = xt − rp/(a·g). -/
theorem extended_rate_line_zero_at_shifted_intercept (a g xt rp : ℝ) (ha : 0 < a) (hg : 0 < g) (hxt : 0 < xt) (hrp : 0 < rp) :
    rp + a * g * (xt - rp / (a * g) - xt) = 0 := by
  field_simp
  ring

/-- With high-energy fraction p and lamp fraction l, the extended line of the period-averaged rate is zero at √E = xt − l·rp/(p·a·g). -/
theorem averaged_rate_line_zero_with_tailored_bias_and_gated_lamp (a g xt rp p l : ℝ) (ha : 0 < a) (hg : 0 < g) (hxt : 0 < xt) (hrp : 0 < rp) (hp : 0 < p)
    (hl : 0 < l) :
    l * rp + p * a * g * (xt - l * rp / (p * a * g) - xt) = 0 := by
  field_simp
  ring

/-- The square of xt exceeds the square of the intercept xt − sh by sh·(2·xt − sh). If sh ≤ xt, this is the true threshold energy minus the apparent one, in electronvolts. -/
theorem threshold_energy_difference_from_intercept_shift (xt sh : ℝ) (hxt : 0 < xt) (hsh : 0 < sh) :
    xt ^ 2 - (xt - sh) ^ 2 = sh * (2 * xt - sh) := by
  ring

/-- For two different high-energy fractions p and q with the lamp always on, weight each signed intercept by its own fraction. The difference of the weighted intercepts, divided by p − q, is the square root xt of the true threshold energy. -/
theorem true_threshold_root_from_two_intercepts (xt sh p q : ℝ) (hxt : 0 < xt) (hsh : 0 < sh) (hp : 0 < p) (hq : 0 < q) (hne : p - q ≠ 0) :
    (p * (xt - sh / p) - q * (xt - sh / q)) / (p - q) = xt := by
  field_simp
  ring

/-- For two different high-energy fractions p and q with the lamp always on, the difference of the signed intercepts multiplied by p·q/(p − q) is the constant-bias shift sh. -/
theorem constant_bias_shift_from_two_intercepts (xt sh p q : ℝ) (hxt : 0 < xt) (hsh : 0 < sh) (hp : 0 < p) (hq : 0 < q) (hne : p - q ≠ 0) :
    p * q * (xt - sh / p - (xt - sh / q)) / (p - q) = sh := by
  field_simp
  ring

end ApparentAndTrueIonThresholdsIn
